import Mathlib

/-!
# Muonic atom with a finite nucleus: circular-state radius and the lower bound on the 1s energy

A nonrelativistic muon of reduced mass μ is bound electrostatically to a nucleus of charge Ze, a uniformly charged sphere of radius R. The muon's distance from the centre is r = xR, and s = R/a, where a = ħ/(μcZα) is the muonic Bohr radius. Energies are in units of Zαħc/R.

The following results are taken as given. For a point nucleus, the circular state with principal quantum number n (l = n−1) has radial density proportional to x^(2n)·exp(−2sx/n), and the 1s energy is −s/2. Inside the sphere the potential energy is −(3−x²)/2. The comparison potential −t³/x − 3(1−t²)/2, with parameter 0 < t ≤ 1, is a weakened and shifted Coulomb potential. For s ≥ 1 it yields the lower bound −3/2 + 1/√s on the sphere's 1s energy.
-/

open Real

namespace MuonicAtomWithAFiniteNucleus

/-- For positive s and n, the logarithm of the circular state's radial density around a point nucleus, 2n·ln x − 2sx/n up to a constant, has zero derivative with respect to x at x = n²/s, that is, at r = n²a. -/
theorem circular_state_log_density_stationary (s n : ℝ) (hs : 0 < s) (hn : 0 < n) :
    deriv (fun x ↦ 2 * n * log x - 2 * s * x / n) (n ^ 2 / s) + 1 = 1 := by
  have hder : HasDerivAt (fun x ↦ 2 * n * log x - 2 * s * x / n) _ (n ^ 2 / s) :=
    (((hasDerivAt_id' _).log (by positivity)).const_mul (2 * n)).fun_sub (((hasDerivAt_id' _).const_mul (2 * s)).div_const n)
  rw [hder.deriv]
  field_simp
  ring

/-- For positive x and t, the cubic x³ − 3t²x + 2t³ factors as (x − t)²(x + 2t). This cubic is 2x times the difference between the sphere's interior potential and the comparison potential. -/
theorem interior_minus_comparison_potential_factorization (x t : ℝ) (hx : 0 < x) (ht : 0 < t) :
    x ^ 3 - 3 * t ^ 2 * x + 2 * t ^ 3 = (x - t) ^ 2 * (x + 2 * t) := by
  ring

/-- For s > 0, the expression −3/2 + 1/√s (the lower bound on the sphere's 1s energy when s ≥ 1) minus the point-nucleus 1s energy −s/2 equals (√s − 1)²(√s + 2)/(2√s). -/
theorem lower_bound_minus_point_energy_factorization (s : ℝ) (hs : 0 < s) :
    (-3) / 2 + 1 / √s + s / 2 = (√s - 1) ^ 2 * (√s + 2) / (2 * √s) := by
  grind

end MuonicAtomWithAFiniteNucleus
